import Mathlib

/-!
# Polarisabilities of a ²P term: the LS limit and its first spin–orbit correction

A p electron outside a closed spherical core, with spin–orbit coupling ξ(r)ℓ·s, feels a weak static field. Each polarisability is twice a sum of given angular weights times radial sums S (over s states) and D (over d states) of squared radial dipole integrals divided by energy gaps. These depend on x and y, the values of ℓ·s in the p and d levels. For P3/2 the polarisability is α₀+α₂ at |M|=3/2 and α₀−α₂ at |M|=1/2.

In the first two theorems sv = S(x=1/2), d3 = D(x=1/2, y=−3/2) and d5 = D(x=1/2, y=1). Elsewhere sv and dv are S and D at x=y=0 (LS limit). The spin-free p state has polarisabilities a₀ = 2sv/3+8dv/15 and a₁ = 2dv/5 for orbital projections 0 and ±1. To first order, S = sv+sa·x and D = dv+db·x+dc·y. The factor t scales ξ.
-/

open Real

namespace PolarisabilitiesOfAPTermThe

/-- The weighted radial sums of P3/2 for |M| = 3/2 and |M| = 1/2, each half a polarisability, add up to the scalar polarisability α₀ = (2/9)sv + (2/45)d3 + (2/5)d5. -/
theorem p_three_halves_scalar_polarisability (sv d3 d5 : ℝ) :
    d3 / 25 + 4 * d5 / 25 + (2 * sv / 9 + d3 / 225 + 6 * d5 / 25) = 2 * sv / 9 + 2 * d3 / 45 + 2 * d5 / 5 := by
  ring

/-- The weighted radial sum of P3/2 for |M| = 3/2 minus that for |M| = 1/2 gives the tensor polarisability α₂ = −(2/9)sv + (8/225)d3 − (2/25)d5. -/
theorem p_three_halves_tensor_polarisability (sv d3 d5 : ℝ) :
    d3 / 25 + 4 * d5 / 25 - (2 * sv / 9 + d3 / 225 + 6 * d5 / 25) = (-2) * sv / 9 + 8 * d3 / 225 - 2 * d5 / 25 := by
  ring

/-- The spin-free mean (a₀ + 2a₁)/3 equals the expression for the scalar polarisability α₀ of P3/2 in the LS limit, where both d sums are dv. -/
theorem spin_free_mean_eq_p_three_halves_scalar_in_ls_limit (sv dv : ℝ) :
    (2 * sv / 3 + 8 * dv / 15 + 2 * (2 * dv / 5)) / 3 = 2 * sv / 9 + 2 * dv / 45 + 2 * dv / 5 := by
  ring

/-- The spin-free mean (a₀ + 2a₁)/3 equals (2/9)sv + (4/9)dv, the expression for the polarisability of P1/2 in the LS limit. -/
theorem spin_free_mean_eq_p_one_half_polarisability_in_ls_limit (sv dv : ℝ) :
    (2 * sv / 3 + 8 * dv / 15 + 2 * (2 * dv / 5)) / 3 = 2 * sv / 9 + 4 * dv / 9 := by
  ring

/-- The spin-free anisotropy (a₁ − a₀)/3 equals the expression for the tensor polarisability α₂ of P3/2 in the LS limit, where both d sums are dv. -/
theorem spin_free_anisotropy_eq_p_three_halves_tensor_in_ls_limit (sv dv : ℝ) :
    (2 * dv / 5 - (2 * sv / 3 + 8 * dv / 15)) / 3 = (-2) * sv / 9 + 8 * dv / 225 - 2 * dv / 25 := by
  ring

/-- The spin-free anisotropy (a₁ − a₀)/3 equals −(2/9)sv − (2/45)dv. -/
theorem spin_free_anisotropy_in_radial_sums (sv dv : ℝ) :
    (2 * dv / 5 - (2 * sv / 3 + 8 * dv / 15)) / 3 = (-2) * sv / 9 - 2 * dv / 45 := by
  ring

/-- With S and D taken to first order at x = −t and y = −3t/2, the P1/2 polarisability (2/9)S + (4/9)D has the derivative −2(sa + 2db + 3dc)/9 with respect to the spin–orbit scale factor t. -/
theorem p_one_half_first_order_spin_orbit_correction (t sv dv sa db dc : ℝ) :
    deriv (fun t ↦ 2 * (sv - t * sa) / 9 + 4 * (dv - t * db - 3 * t * dc / 2) / 9) t = (-2) * (sa + 2 * db + 3 * dc) / 9 := by
  have hder : HasDerivAt (fun t ↦ 2 * (sv - t * sa) / 9 + 4 * (dv - t * db - 3 * t * dc / 2) / 9) _ t :=
    (((((hasDerivAt_id' _).mul_const sa).const_sub sv).const_mul 2).div_const 9).fun_add ((((((hasDerivAt_id' _).mul_const db).const_sub dv).fun_sub ((((hasDerivAt_id' _).const_mul 3).mul_const dc).div_const 2)).const_mul 4).div_const 9)
  rw [hder.deriv]
  ring

end PolarisabilitiesOfAPTermThe
